import Mathlib

/-!
# Inferring a two-level pairing model from its coupled-cluster doubles solution

Ω electron pairs occupy Ω bonding and Ω antibonding orbitals, each empty or doubly occupied. The Hamiltonian is H = ΔN−GΣP†_pP_q, where N counts antibonding pairs and P†_p creates a pair in orbital p. Os is Ω, Ds the pair gap Δ, Gs the coupling G (positive for attraction), and gs the repulsion g = −G.

Coupled-cluster doubles (CCD) with one common amplitude t (ts) gives the correlation energy E_c = −GΩ²t and the equation −G+Bt−Gat² = 0, where Bsym is B = Δ−2G(Ω−1) and asym is a = Ω²−4Ω+2.

For repulsion, xs is x = −t; in the first theorem only, xs is the number n of promoted pairs. With the second-order energy E₂ = −g²Ω²/Δ, rs is r = E_c/E₂ = xΔ/g, which equals f(x) = 1−2(Ω−1)x+ax² (fsym). Solving gives Ω = 2+(1−s)/x, where ssym is s = √(r+2x(1+x)).
-/

open Real

namespace InferringATwoLevelPairingModel

/-- With n pairs promoted, the pairing terms (Ω−n)(n+1) of the lower level and n(Ω−n+1) of the upper level, less the reference value Ω, add up to 2n(Ω−n). -/
theorem diagonal_pairing_terms_sum (Os xs : ℝ) (hOs : 0 < Os) (hxs : 0 < xs) :
    (Os - xs) * (xs + 1) + xs * (Os - xs + 1) - Os = 2 * xs * (Os - xs) := by
  ring

/-- With E_c = −GΩ²t inserted, the CCD projection on the state with one promoted pair, −GΩ + BΩt − 2GΩ(Ω−1)²t² − E_cΩt, equals Ω(−G + Bt − Gat²). This is stated for positive G and t. -/
theorem ccd_projection_reduces_to_quadratic (Gs Ds ts Os Bsym asym : ℝ) (hGs : 0 < Gs) (hDs : 0 < Ds) (hts : 0 < ts) (hOs : 0 < Os)
    (eBsym : Bsym = Ds - 2 * Gs * (Os - 1)) (easym : asym = Os ^ 2 - 4 * Os + 2) :
    (-Gs) * Os + Bsym * Os * ts - 2 * Gs * Os * (Os - 1) ^ 2 * ts ^ 2 + Gs * Os ^ 2 * ts * Os * ts = Os * ((-Gs) + Bsym * ts - Gs * asym * ts ^ 2) := by
  subst easym eBsym
  ring

/-- For repulsion G = −g, the discriminant B² − 4aG² of the amplitude equation equals Δ² + 4(Ω−1)gΔ + 4(2Ω−1)g². -/
theorem discriminant_expansion_for_repulsion (Ds Os gs asym : ℝ) (hDs : 0 < Ds) (hOs : 0 < Os) (hgs : 0 < gs)
    (easym : asym = Os ^ 2 - 4 * Os + 2) :
    (Ds + 2 * gs * (Os - 1)) ^ 2 - 4 * asym * gs ^ 2 = Ds ^ 2 + 4 * (Os - 1) * gs * Ds + 4 * (2 * Os - 1) * gs ^ 2 := by
  subst easym
  ring

/-- The coupling G = Δ/(4Ω) satisfies 2ΩG/(Δ/2) = 1, the BCS gap equation at vanishing order parameter and without self-energy shifts. -/
theorem bcs_threshold_satisfies_gap_equation (Ds Os : ℝ) (hDs : 0 < Ds) (hOs : 0 < Os) :
    2 * Os * (Ds / (4 * Os)) / (Ds / 2) = 1 := by
  field_simp
  ring

/-- The energy ratio f(x) = 1 − 2(Ω−1)x + ax² can be written as [1 − (Ω−2)x]² − 2x(1+x). -/
theorem energy_ratio_completed_square (Os xs asym fsym : ℝ) (hOs : 0 < Os) (hxs : 0 < xs) (easym : asym = Os ^ 2 - 4 * Os + 2)
    (efsym : fsym = 1 - 2 * (Os - 1) * xs + asym * xs ^ 2) :
    fsym = (1 - (Os - 2) * xs) ^ 2 - 2 * xs * (1 + xs) := by
  subst efsym easym
  ring

/-- At fixed x, the derivative of the inferred number of pairs Ω = 2 + (1−s)/x with respect to the energy ratio r is −1/(2sx). -/
theorem inferred_pair_number_deriv_energy_ratio (xs rs ssym : ℝ) (hxs : 0 < xs) (hrs : 0 < rs) (essym : ssym = √(rs + 2 * xs * (1 + xs))) :
    deriv (fun rs ↦ 2 + (1 - √(rs + 2 * xs * (1 + xs))) / xs) rs = (-1) / (2 * ssym * xs) := by
  subst essym
  have hder : HasDerivAt (fun rs ↦ 2 + (1 - √(rs + 2 * xs * (1 + xs))) / xs) _ rs :=
    (((((hasDerivAt_id' _).add_const (2 * xs * (1 + xs))).sqrt (by positivity)).const_sub 1).div_const xs).const_add 2
  rw [hder.deriv]
  ring

/-- At fixed r, the derivative of the inferred number of pairs Ω = 2 + (1−s)/x with respect to the amplitude magnitude x is −[(1−s)/x² + (1+2x)/(sx)]. -/
theorem inferred_pair_number_deriv_amplitude (xs rs ssym : ℝ) (hxs : 0 < xs) (hrs : 0 < rs) (essym : ssym = √(rs + 2 * xs * (1 + xs))) :
    deriv (fun xs ↦ 2 + (1 - √(rs + 2 * xs * (1 + xs))) / xs) xs = -((1 - ssym) / xs ^ 2 + (1 + 2 * xs) / (ssym * xs)) := by
  subst essym
  have hder : HasDerivAt (fun xs ↦ 2 + (1 - √(rs + 2 * xs * (1 + xs))) / xs) _ xs :=
    (((((((hasDerivAt_id' _).const_mul 2).fun_mul ((hasDerivAt_id' _).const_add 1)).const_add rs).sqrt (by positivity)).const_sub 1).fun_div (hasDerivAt_id' _) (by positivity)).const_add 2
  rw [hder.deriv]
  field_simp
  ring

/-- For f = f(x) ≠ 0, the square of the error amplification factor κ = (1−ax²)/f equals 1 + 4(Ω−1)x/f + 4(2Ω−1)(x/f)². This is the discriminant for repulsion divided by Δ², with x/f in place of g/Δ. -/
theorem amplification_factor_sq_eq_scaled_discriminant (Os xs asym fsym : ℝ) (hOs : 0 < Os) (hxs : 0 < xs) (hne : fsym ≠ 0)
    (easym : asym = Os ^ 2 - 4 * Os + 2)
    (efsym : fsym = 1 - 2 * (Os - 1) * xs + asym * xs ^ 2) :
    ((1 - asym * xs ^ 2) / fsym) ^ 2 = 1 + 4 * (Os - 1) * xs / fsym + 4 * (2 * Os - 1) * (xs / fsym) ^ 2 := by
  subst efsym easym
  grind

/-- With |E_c| = gΩ²x and |E₂| = g²Ω²/Δ, the combination E_c²/(Ω²x²|E₂|) equals the pair gap Δ. -/
theorem pair_gap_from_energies_and_amplitude (Ds Os xs gs : ℝ) (hDs : 0 < Ds) (hOs : 0 < Os) (hxs : 0 < xs) (hgs : 0 < gs) :
    (gs * Os ^ 2 * xs) ^ 2 / (Os ^ 2 * xs ^ 2 * (gs ^ 2 * Os ^ 2 / Ds)) = Ds := by
  field_simp

end InferringATwoLevelPairingModel
